import Mathlib

/-!
# Load factor and pulse shape of an antiparallel Schottky frequency multiplier

An antiparallel Schottky pair carries the current i = 2iₛ sinh(v/Vₛ), with saturation current iₛ and voltage scale Vₛ. The odd output harmonic, of order nn ≥ 3, feeds a resistance R_L; unused harmonics are shorted. Thus v/Vₛ = x(cos θ − r cos(nn·θ)), with input phase θ, scaled drive x and output-to-input voltage ratio r.

At weak drive the efficiency is approximately proportional to 4·rho/(1 + rho)², where rho = 2iₛI₀(x)R_L/Vₛ is the scaled load and I₀ a modified Bessel function.

At strong drive the current forms narrow pulses. With r = (1 + δ)/nn² and small δ, the expansion about θ = 0 is taken as v/Vₛ ≈ const + x[δθ²/2 − (nn² − 1)θ⁴/24]. The small parameter is ep = √((nn² − 1)/(6x)), the scaled offset of r is s = δ/ep, and the rescaled phase u satisfies θ² = 12·ep·u²/(nn² − 1).
-/

open Real

namespace LoadFactorAndPulseShapeOf

/-- For a positive scaled load rho, the weak-drive load factor 4·rho/(1 + rho)² is unchanged when rho is replaced by 1/rho. -/
theorem load_factor_invariant_under_reciprocal_load (rho : ℝ) (hrho : 0 < rho) :
    4 * (1 / rho) / (1 + 1 / rho) ^ 2 = 4 * rho / (1 + rho) ^ 2 := by
  field_simp
  ring

/-- With x = (nn² − 1)/(6·ep²), δ = s·ep and θ² = 12·ep·u²/(nn² − 1), the quadratic and quartic terms of the strong-drive pulse exponent, x[δθ²/2 − (nn² − 1)θ⁴/24], equal s·u² − u⁴. This holds for positive ep and nn with nn² ≠ 1. -/
theorem rescaled_pulse_exponent_eq_quartic (u s ep nn : ℝ) (hep : 0 < ep) (hnn : 0 < nn) (hne : nn ^ 2 - 1 ≠ 0) :
    (nn ^ 2 - 1) / (6 * ep ^ 2) * (s * ep * (12 * ep * u ^ 2 / (nn ^ 2 - 1)) / 2 - (nn ^ 2 - 1) * (12 * ep * u ^ 2 / (nn ^ 2 - 1)) ^ 2 / 24) = s * u ^ 2 - u ^ 4 := by
  field_simp
  ring

end LoadFactorAndPulseShapeOf
